import Mathlib

/-!
# Enhancement of the sputtering yield by a cluster with fully overlapping cascades

A cluster of n identical atoms strikes a flat target. The yield (target atoms ejected per impact) is assumed to be aa·F + bb·F², where F is the energy deposited per unit depth at the surface; aa and bb are the positive coefficients of the linear term and the quadratic spike term. Each atom contributes ff to F, alone or in a cluster. The deposits add before ejection and overlap fully, so the cluster has F = n·ff and the same aa and bb as one atom. The enhancement R is the cluster yield divided by n times the yield of one atom of the same speed. The ratio of spike term to linear term for one atom is x = bb·ff/aa. In the first-order expansion, y and z stand for 1/(nx) and x, and t is an auxiliary parameter scaling both.
-/

open Real

namespace EnhancementOfTheSputteringYieldBy

/-- The cluster yield divided by n times the single-atom yield equals (aa + n·bb·ff)/(aa + bb·ff). -/
theorem enhancement_from_yields (n aa bb ff : ℝ) (hn : 0 < n) (haa : 0 < aa) (hbb : 0 < bb) (hff : 0 < ff) :
    (aa * n * ff + bb * (n * ff) ^ 2) / (n * (aa * ff + bb * ff ^ 2)) = (aa + n * bb * ff) / (aa + bb * ff) := by
  field_simp

/-- With bb = x·aa/ff, the enhancement equals 1 + (n − 1)x/(1 + x), which depends only on n and x. -/
theorem enhancement_in_terms_of_spike_ratio (x n aa ff : ℝ) (hx : 0 < x) (hn : 0 < n) (haa : 0 < aa) (hff : 0 < ff) :
    (aa + n * (x * aa / ff) * ff) / (aa + x * aa / ff * ff) = 1 + (n - 1) * x / (1 + x) := by
  field_simp
  ring

/-- The derivative of the enhancement R = (1 + nx)/(1 + x) with respect to x is (n − 1)/(1 + x)². -/
theorem enhancement_derivative_in_spike_ratio (x n : ℝ) (hx : 0 < x) (hn : 0 < n) :
    deriv (fun x ↦ (1 + n * x) / (1 + x)) x = (n - 1) / (1 + x) ^ 2 := by
  have hder : HasDerivAt (fun x ↦ (1 + n * x) / (1 + x)) _ x :=
    (((hasDerivAt_id' _).const_mul n).const_add 1).fun_div ((hasDerivAt_id' _).const_add 1) (by positivity)
  rw [hder.deriv]
  ring

/-- For every x > 0, the enhancement equals 1 + (n − 1)x minus the remainder (n − 1)x²/(1 + x). -/
theorem enhancement_small_x_form_with_remainder (x n : ℝ) (hx : 0 < x) (hn : 0 < n) :
    (1 + n * x) / (1 + x) = 1 + (n - 1) * x - (n - 1) * x ^ 2 / (1 + x) := by
  field_simp
  ring

/-- For every x > 0, the enhancement equals n − (n − 1)/x plus the remainder (n − 1)/[x(1 + x)]. -/
theorem enhancement_large_x_form_with_remainder (x n : ℝ) (hx : 0 < x) (hn : 0 < n) :
    (1 + n * x) / (1 + x) = n - (n - 1) / x + (n - 1) / (x * (1 + x)) := by
  field_simp
  ring

/-- At x = 1/n, where the spike term equals the linear term for the cluster, the enhancement is 2n/(n + 1). -/
theorem enhancement_at_cluster_crossover (n : ℝ) (hn : 0 < n) :
    (1 + n * (1 / n)) / (1 + 1 / n) = 2 * n / (n + 1) := by
  field_simp
  ring

/-- At x = 1, where the spike term equals the linear term for one atom, the enhancement is (n + 1)/2. -/
theorem enhancement_at_single_atom_crossover (n : ℝ) (hn : 0 < n) :
    (1 + n * 1) / (1 + 1) = (n + 1) / 2 := by
  ring

/-- The enhancement equals nx times the factor [1 + 1/(nx)]/(1 + x). -/
theorem enhancement_with_nx_factored_out (x n : ℝ) (hx : 0 < x) (hn : 0 < n) :
    (1 + n * x) / (1 + x) = n * x * (1 + 1 / (n * x)) / (1 + x) := by
  field_simp
  ring

/-- The factor (1 + ty)/(1 + tz) has derivative y − z with respect to t at t = 0. -/
theorem first_order_coefficient_of_correction_factor (y z : ℝ) (hy : 0 < y) (hz : 0 < z) (hne : 1 + 0 * z ≠ 0) :
    deriv (fun t ↦ (1 + t * y) / (1 + t * z)) 0 = y - z := by
  have hder : HasDerivAt (fun t ↦ (1 + t * y) / (1 + t * z)) _ 0 :=
    (((hasDerivAt_id' _).mul_const y).const_add 1).fun_div (((hasDerivAt_id' _).mul_const z).const_add 1) (by positivity)
  rw [hder.deriv]
  ring

/-- The logarithmic slope of the enhancement, x times the derivative of ln R with respect to x, equals (n − 1)/(n + 1 + nx + 1/x). -/
theorem enhancement_logarithmic_slope (x n : ℝ) (hx : 0 < x) (hn : 0 < n) :
    x * deriv (fun x ↦ log ((1 + n * x) / (1 + x))) x = (n - 1) / (n + 1 + n * x + 1 / x) := by
  have hder : HasDerivAt (fun x ↦ log ((1 + n * x) / (1 + x))) _ x :=
    ((((hasDerivAt_id' _).const_mul n).const_add 1).fun_div ((hasDerivAt_id' _).const_add 1) (by positivity)).log (by positivity)
  rw [hder.deriv]
  field_simp
  ring

/-- At x = 1/√n, the geometric mean of the crossovers 1/n and 1, the enhancement is √n. -/
theorem enhancement_at_geometric_mean_of_crossovers (n : ℝ) (hn : 0 < n) :
    (1 + n * (1 / √n)) / (1 + 1 / √n) = √n := by
  grind

/-- At x = 1/√n, the expression (n − 1)/(n + 1 + nx + 1/x) for the logarithmic slope equals (√n − 1)/(√n + 1). -/
theorem logarithmic_slope_at_geometric_mean_of_crossovers (n : ℝ) (hn : 0 < n) :
    (n - 1) / (n + 1 + n * (1 / √n) + 1 / (1 / √n)) = (√n - 1) / (√n + 1) := by
  grind

end EnhancementOfTheSputteringYieldBy
